import Mathlib

/-!
# Thermal mismatch stress in an elliptical metal line

An endless metal line of elliptical cross-section, with half-width a along x and half-thickness b along y, is bonded to an infinite solid. Both are linear elastic and isotropic with the same Young's modulus Y, Poisson ratio nu, first Lamé constant lam and shear modulus sh. The body is stress-free before uniform cooling. The misfit strain em is the expansion coefficient of the line minus that of the surroundings, times the temperature drop.

The displacement relative to the freely contracted surroundings is −bt·em·∇ψ, where ∇²ψ is 1 in the line and 0 outside, and ∇ψ is continuous and vanishes far away. Inside, ∂²ψ/∂x² is nxs. On the x-axis outside, a parameter w ≥ 1 gives x = ((a + b)·w + (a − b)/w)/2 and ∂ψ/∂x = a·b/((a + b)·w); w = 1 is the interface point x = a.
-/

open Real

namespace ThermalMismatchStressInAnElliptical

/-- The ratio (3·lam + 2·sh)/(lam + 2·sh) equals the displacement coefficient bt = (1 + nu)/(1 − nu). -/
theorem displacement_coefficient_from_lame_constants (Y nu bt lam sh : ℝ) (hY : 0 < Y) (hnu : 0 < nu) (hne : 1 - nu ≠ 0)
    (hne1 : (1 + nu) * (1 - 2 * nu) ≠ 0) (hne2 : lam + 2 * sh ≠ 0)
    (ebt : bt = (1 + nu) / (1 - nu)) (elam : lam = Y * nu / ((1 + nu) * (1 - 2 * nu)))
    (esh : sh = Y / (2 * (1 + nu))) :
    (3 * lam + 2 * sh) / (lam + 2 * sh) = bt := by
  subst esh elam ebt
  grind

/-- At the interface point x = a, the value of ∂²ψ/∂x² inside the line minus its value outside is 1. -/
theorem second_x_derivative_jump_at_ellipse_vertex (a b nxs : ℝ) (ha : 0 < a) (hb : 0 < b)
    (hne : deriv (fun w ↦ ((a + b) * w + (a - b) / w) / 2) 1 ≠ 0) (enxs : nxs = b / (a + b)) :
    nxs - deriv (fun w ↦ a * b / ((a + b) * w)) 1 / deriv (fun w ↦ ((a + b) * w + (a - b) / w) / 2) 1 = 1 := by
  subst enxs
  have hder1 : HasDerivAt (fun w ↦ a * b / ((a + b) * w)) _ 1 :=
    (hasDerivAt_const _ (a * b)).fun_div ((hasDerivAt_id' _).const_mul (a + b)) (by positivity)
  have hder2 : HasDerivAt (fun w ↦ ((a + b) * w + (a - b) / w) / 2) _ 1 :=
    (((hasDerivAt_id' _).const_mul (a + b)).fun_add ((hasDerivAt_const _ (a - b)).fun_div (hasDerivAt_id' _) (by positivity))).div_const 2
  rw [hder1.deriv, hder2.deriv]
  grind

/-- The mean normal stress in the line, written as the bulk modulus Y/(3·(1 − 2·nu)) times em·(3 − bt), equals 2·Y·em/(3·(1 − nu)). -/
theorem mean_stress_from_bulk_modulus_and_misfit (Y em nu bt : ℝ) (hY : 0 < Y) (hem : 0 < em) (hnu : 0 < nu) (hne : 1 - nu ≠ 0)
    (hne1 : 3 * (1 - 2 * nu) ≠ 0) (hne2 : 3 * (1 - nu) ≠ 0) (ebt : bt = (1 + nu) / (1 - nu)) :
    Y / (3 * (1 - 2 * nu)) * em * (3 - bt) = 2 * Y * em / (3 * (1 - nu)) := by
  subst ebt
  grind

end ThermalMismatchStressInAnElliptical
